import Mathlib

/-!
# Hysteresis energy of a solder joint in an elastic assembly

A solder joint under uniform shear is in series with a linear spring, the elastic assembly around it. A displacement imposed on the whole chain rises and falls repeatedly over a fixed range. The solder is elastic-perfectly plastic, with constant elastic modulus and yield stress and no creep.

ys is the shear yield stress. ds is the peak-to-peak range of the total strain, which is the imposed displacement divided by the joint height. ks is the series stiffness of joint and assembly, as shear stress per unit total elastic strain.

If ds > 2·ys/ks, the joint yields in every cycle, and the energy dissipated per closed cycle and per unit joint volume is W = 2·ys·(ds − 2·ys/ks).
-/

open Real

namespace HysteresisEnergyOfASolderJoint

/-- The expression for W equals ks·ds²/4 minus the term (4/ks)·(ys − ks·ds/4)². -/
theorem hysteresis_energy_eq_completed_square (ys ks ds : ℝ) (hys : 0 < ys) (hks : 0 < ks) (hds : 0 < ds) :
    2 * ys * (ds - 2 * ys / ks) = ks * ds ^ 2 / 4 - 4 / ks * (ys - ks * ds / 4) ^ 2 := by
  field_simp
  ring

/-- At fixed series stiffness and strain range, the derivative of the expression for W with respect to the yield stress is zero at the yield stress ks·ds/4. -/
theorem deriv_hysteresis_energy_yield_stress_eq_zero (ks ds : ℝ) (hks : 0 < ks) (hds : 0 < ds) :
    deriv (fun ys ↦ 2 * ys * (ds - 2 * ys / ks)) (ks * ds / 4) = 0 := by
  have hder : HasDerivAt (fun ys ↦ 2 * ys * (ds - 2 * ys / ks)) _ (ks * ds / 4) :=
    ((hasDerivAt_id' _).const_mul 2).fun_mul ((((hasDerivAt_id' _).const_mul 2).div_const ks).const_sub ds)
  rw [hder.deriv]
  field_simp
  ring

/-- At fixed yield stress and strain range, the derivative of the expression for W with respect to the series stiffness ks is 4·ys²/ks². -/
theorem deriv_hysteresis_energy_series_stiffness (ys ks ds : ℝ) (hys : 0 < ys) (hks : 0 < ks) (hds : 0 < ds) :
    deriv (fun ks ↦ 2 * ys * (ds - 2 * ys / ks)) ks = 4 * ys ^ 2 / ks ^ 2 := by
  have hder : HasDerivAt (fun ks ↦ 2 * ys * (ds - 2 * ys / ks)) _ ks :=
    (((hasDerivAt_const _ (2 * ys)).fun_div (hasDerivAt_id' _) (by positivity)).const_sub ds).const_mul (2 * ys)
  rw [hder.deriv]
  ring

end HysteresisEnergyOfASolderJoint
